import Mathlib

/-!
# Reciprocal by Newton steps: residual and linear seed

A divider approximates the reciprocal 1/D of a divisor D in [1/2, 1]; the theorems assume only D > 0. A positive approximation x has the residual 1 − Dx, its signed relative error, and a Newton step replaces x by x(2 − Dx). The line 3 − 2D is the chord of the curve 1/D through (1/2, 2) and (1, 1). The starting value is seed = 48/17 − (32/17)D, and r0 = 1 − D·seed is its residual. The symbols xa and xb are the approximations after one and two Newton steps from seed. Arithmetic is exact real arithmetic, except where a rounding error z, here taken positive, is added to the result of a step.
-/

open Real

namespace ReciprocalByNewtonStepsResidualAnd

/-- For f(x) = 1/x − D with nonzero derivative at x, the Newton step x − f(x)/f′(x) equals x(2 − Dx). -/
theorem newton_step_for_reciprocal (D x : ℝ) (hD : 0 < D) (hx : 0 < x) (hne : deriv (fun x ↦ 1 / x - D) x ≠ 0) :
    x - (1 / x - D) / deriv (fun x ↦ 1 / x - D) x = x * (2 - D * x) := by
  have hder : HasDerivAt (fun x ↦ 1 / x - D) _ x :=
    ((hasDerivAt_const _ 1).fun_div (hasDerivAt_id' _) (by positivity)).sub_const D
  rw [hder.deriv]
  field_simp
  ring

/-- The residual after one Newton step from x is the square of the residual 1 − Dx. -/
theorem newton_step_squares_residual (D x : ℝ) (hD : 0 < D) (hx : 0 < x) :
    1 - D * x * (2 - D * x) = (1 - D * x) ^ 2 := by
  ring

/-- The product of D and the chord 3 − 2D, minus 1, factorises as (1 − D)(2D − 1). -/
theorem chord_product_minus_one_factorisation (D : ℝ) (hD : 0 < D) :
    D * (3 - 2 * D) - 1 = (1 - D) * (2 * D - 1) := by
  ring

/-- Subtracting the product of D and the chord 3 − 2D from 9/8 gives 2(D − 3/4)². -/
theorem nine_eighths_minus_chord_product_eq_twice_square (D : ℝ) (hD : 0 < D) :
    9 / 8 - D * (3 - 2 * D) = 2 * (D - 3 / 4) ^ 2 := by
  ring

/-- The seed 48/17 − (32/17)D is the chord 3 − 2D scaled by 16/17. -/
theorem seed_eq_scaled_chord (D seed : ℝ) (hD : 0 < D) (eseed : seed = 48 / 17 - 32 / 17 * D) :
    seed = 16 / 17 * (3 - 2 * D) := by
  subst eseed
  ring

/-- After two exact Newton steps from the seed, the residual is the fourth power of the seed's residual. -/
theorem residual_after_two_steps_eq_fourth_power (D seed r0 xa xb : ℝ) (hD : 0 < D) (eseed : seed = 48 / 17 - 32 / 17 * D)
    (er0 : r0 = 1 - D * seed) (exa : xa = seed * (2 - D * seed))
    (exb : xb = xa * (2 - D * xa)) :
    1 - D * xb = r0 ^ 4 := by
  subst exb exa er0 eseed
  ring

/-- If a rounding error z is added to the result of a Newton step from x, the new residual is (1 − Dx)² − Dz. -/
theorem residual_of_step_with_rounding_error (D x z : ℝ) (hD : 0 < D) (hx : 0 < x) (hz : 0 < z) :
    1 - D * (x * (2 - D * x) + z) = (1 - D * x) ^ 2 - D * z := by
  ring

end ReciprocalByNewtonStepsResidualAnd
